import Mathlib

/-!
# Current overshoot in a resistive memory cell with parallel capacitance

A resistive memory cell with a constant capacitance C1 in parallel is held at voltage W by a current-limited source. At time zero the cell drops abruptly to the constant resistance R1. From then on the source delivers its limiting current V1/R1, where V1 is the final steady cell voltage, with V1 < W. The cell voltage starts at W and decays to V1. D = W − V1 is its initial excess over V1, t is the time since the drop, and Vt is the cell voltage at time t. The excess energy C1·(W − V1)·(W + 3·V1)/2 is the energy dissipated in the cell during the whole decay beyond the steady dissipation V1²/R1.
-/

open Real

namespace CurrentOvershootInAResistiveMemory

/-- The cell voltage V1 + D·exp(−t/(R1·C1)) satisfies the charge balance at the node: C1 times its time derivative equals the source current V1/R1 minus the cell current Vt/R1. -/
theorem exponential_decay_satisfies_node_equation (t R1 C1 V1 D Vt : ℝ) (ht : 0 < t) (hR1 : 0 < R1) (hC1 : 0 < C1) (hV1 : 0 < V1)
    (hD : 0 < D) (eVt : Vt = V1 + D * exp ((-t) / (R1 * C1))) :
    C1 * deriv (fun t ↦ V1 + D * exp ((-t) / (R1 * C1))) t = V1 / R1 - Vt / R1 := by
  subst eVt
  have hder : HasDerivAt (fun t ↦ V1 + D * exp ((-t) / (R1 * C1))) _ t :=
    (((hasDerivAt_id' _).fun_neg.div_const (R1 * C1)).exp.const_mul D).const_add V1
  rw [hder.deriv]
  field_simp
  ring

/-- At time zero the exponential expression for the cell voltage has the value V1 + D. -/
theorem cell_voltage_at_time_zero (R1 C1 V1 D : ℝ) (hR1 : 0 < R1) (hC1 : 0 < C1) (hV1 : 0 < V1) (hD : 0 < D) :
    V1 + D * exp ((-0) / (R1 * C1)) = V1 + D := by
  norm_num

/-- The derivative of the excess energy with respect to the final voltage V1, at fixed C1 and W, is C1·(W − 3·V1). -/
theorem deriv_excess_energy_wrt_final_voltage (C1 V1 W : ℝ) (hC1 : 0 < C1) (hV1 : 0 < V1) (hW : 0 < W) :
    deriv (fun V1 ↦ C1 * (W - V1) * (W + 3 * V1) / 2) V1 = C1 * (W - 3 * V1) := by
  have hder : HasDerivAt (fun V1 ↦ C1 * (W - V1) * (W + 3 * V1) / 2) _ V1 :=
    ((((hasDerivAt_id' _).const_sub W).const_mul C1).fun_mul (((hasDerivAt_id' _).const_mul 3).const_add W)).div_const 2
  rw [hder.deriv]
  ring

/-- When the final voltage is one third of the initial voltage W, the excess energy formula gives (2/3)·C1·W². -/
theorem excess_energy_at_one_third_of_initial_voltage (C1 W : ℝ) (hC1 : 0 < C1) (hW : 0 < W) :
    C1 * (W - W / 3) * (W + 3 * (W / 3)) / 2 = 2 * C1 * W ^ 2 / 3 := by
  ring

end CurrentOvershootInAResistiveMemory
